import Mathlib

/-!
# Silylated layer growth in a phenolic resist

A reagent diffuses through the silylated layer of a phenolic resist film and reacts at a sharp front with the sites below, one molecule per site. Transport is quasi-steady, reagent dissolved in the layer is neglected in the balance, and the film expands only along its normal.

xx is the consumed depth, measured in unswollen resist, and xt is this depth at time tt. se is the thickness expansion factor, so the layer is se · xx thick. zz is the distance from the outer surface into the swollen layer. cc is the reagent concentration just inside the outer surface, ci that at the front. dd is the reagent diffusivity in the layer, kk the rate constant of the front reaction, whose rate per unit area is kk · ci, and nn the number of sites per unswollen volume. cc, dd and kk are constant.
-/

open Real

namespace SilylatedLayerGrowthInAPhenolic

/-- For a concentration that falls linearly from cc at the outer surface to ci = cc / (1 + kk · se · xx / dd) at the front, the diffusive flux equals the reaction rate per unit area, kk · ci. -/
theorem diffusive_flux_eq_front_reaction_rate (xx zz cc dd kk se ci : ℝ) (hxx : 0 < xx) (hzz : 0 < zz) (hcc : 0 < cc) (hdd : 0 < dd)
    (hkk : 0 < kk) (hse : 0 < se) (eci : ci = cc / (1 + kk * se * xx / dd)) :
    (-dd) * deriv (fun zz ↦ cc - (cc - cc / (1 + kk * se * xx / dd)) * zz / (se * xx)) zz = kk * ci := by
  subst eci
  have hder : HasDerivAt (fun zz ↦ cc - (cc - cc / (1 + kk * se * xx / dd)) * zz / (se * xx)) _ zz :=
    (((hasDerivAt_id' _).const_mul (cc - cc / (1 + kk * se * xx / dd))).div_const (se * xx)).const_sub cc
  rw [hder.deriv]
  field_simp
  ring

/-- The diffusive flux of the same linear profile equals the surface concentration cc divided by the sum of the diffusion resistance se · xx / dd and the reaction resistance 1 / kk. -/
theorem diffusive_flux_eq_surface_concentration_div_resistances (xx zz cc dd kk se : ℝ) (hxx : 0 < xx) (hzz : 0 < zz) (hcc : 0 < cc) (hdd : 0 < dd)
    (hkk : 0 < kk) (hse : 0 < se) :
    (-dd) * deriv (fun zz ↦ cc - (cc - cc / (1 + kk * se * xx / dd)) * zz / (se * xx)) zz = cc / (se * xx / dd + 1 / kk) := by
  have hder : HasDerivAt (fun zz ↦ cc - (cc - cc / (1 + kk * se * xx / dd)) * zz / (se * xx)) _ zz :=
    (((hasDerivAt_id' _).const_mul (cc - cc / (1 + kk * se * xx / dd))).div_const (se * xx)).const_sub cc
  rw [hder.deriv]
  field_simp
  ring

/-- If the consumed depth follows the stated square-root law in time, the site density times the rate of change of this depth equals the reagent flux cc / (se · xt / dd + 1 / kk). -/
theorem square_root_growth_law_satisfies_site_balance (tt nn cc dd kk se xt : ℝ) (htt : 0 < tt) (hnn : 0 < nn) (hcc : 0 < cc) (hdd : 0 < dd)
    (hkk : 0 < kk) (hse : 0 < se) (hne : se * xt / dd + 1 / kk ≠ 0)
    (ext : xt = dd / (se * kk) * (√(1 + 2 * se * kk ^ 2 * cc * tt / (nn * dd)) - 1)) :
    nn * deriv (fun tt ↦ dd / (se * kk) * (√(1 + 2 * se * kk ^ 2 * cc * tt / (nn * dd)) - 1)) tt = cc / (se * xt / dd + 1 / kk) := by
  subst ext
  have hder : HasDerivAt (fun tt ↦ dd / (se * kk) * (√(1 + 2 * se * kk ^ 2 * cc * tt / (nn * dd)) - 1)) _ tt :=
    ((((((hasDerivAt_id' _).const_mul (2 * se * kk ^ 2 * cc)).div_const (nn * dd)).const_add 1).sqrt (by positivity)).sub_const 1).const_mul (dd / (se * kk))
  rw [hder.deriv]
  grind

end SilylatedLayerGrowthInAPhenolic
